import Mathlib

/-!
# Capacitance ratios and majority margin from DRAM charge sharing

Three DRAM cells with capacitances C1, C2, C3 share charge with a bitline of capacitance Cb, precharged to U, half the supply voltage. A stored 0 puts a cell at voltage 0, a stored 1 at 2U. Capacitances are linear and charge is conserved. Ct is the total capacitance of bitline and cells. Y0 is the settled bitline voltage minus U when all cells store 1; Y1, Y2, Y3 are the same deviation when only the cell of that number stores 0.

The variables a1, a2, a3 are measured values of Y1, Y2, Y3, taken as positive. From them, ks is the computed ratio C1/Cb and ds the computed ratio (C1 − C2)/(C1 + C2). Nr is the number of rows in a majority vote, and x is the largest relative deviation of a cell capacitance from its nominal value.
-/

open Real

namespace CapacitanceRatiosAndMajorityMarginFrom

/-- When only cell 1 stores 0, the bitline deviates from its precharge voltage by U (C2 + C3 − C1)/Ct. -/
theorem bitline_deviation_with_cell_one_zero (C1 C2 C3 Cb U Ct Y1 : ℝ) (hC1 : 0 < C1) (hC2 : 0 < C2) (hC3 : 0 < C3) (hCb : 0 < Cb)
    (hU : 0 < U) (eCt : Ct = Cb + C1 + C2 + C3)
    (eY1 : Y1 = (Cb * U + 2 * U * (C2 + C3)) / Ct - U) :
    Y1 = U * (C2 + C3 - C1) / Ct := by
  subst eY1 eCt
  field_simp
  ring

/-- The bitline deviations for the three patterns with a single 0 add up to the deviation for the pattern with all ones. -/
theorem sum_of_single_zero_deviations_eq_all_ones_deviation (C1 C2 C3 Cb U Ct Y0 Y1 Y2 Y3 : ℝ) (hC1 : 0 < C1) (hC2 : 0 < C2) (hC3 : 0 < C3)
    (hCb : 0 < Cb) (hU : 0 < U) (eCt : Ct = Cb + C1 + C2 + C3)
    (eY0 : Y0 = (Cb * U + 2 * U * (C1 + C2 + C3)) / Ct - U)
    (eY1 : Y1 = (Cb * U + 2 * U * (C2 + C3)) / Ct - U)
    (eY2 : Y2 = (Cb * U + 2 * U * (C1 + C3)) / Ct - U)
    (eY3 : Y3 = (Cb * U + 2 * U * (C1 + C2)) / Ct - U) :
    Y1 + Y2 + Y3 = Y0 := by
  subst eY3 eY2 eY1 eY0 eCt
  field_simp
  ring

/-- The ratio of the capacitance of cell 1 to that of the bitline follows from the precharge voltage and the three single-zero deviations. -/
theorem cell_to_bitline_capacitance_ratio_from_deviations (C1 C2 C3 Cb U Ct Y1 Y2 Y3 : ℝ) (hC1 : 0 < C1) (hC2 : 0 < C2) (hC3 : 0 < C3)
    (hCb : 0 < Cb) (hU : 0 < U) (hne : 2 * (U - Y1 - Y2 - Y3) ≠ 0)
    (eCt : Ct = Cb + C1 + C2 + C3) (eY1 : Y1 = (Cb * U + 2 * U * (C2 + C3)) / Ct - U)
    (eY2 : Y2 = (Cb * U + 2 * U * (C1 + C3)) / Ct - U)
    (eY3 : Y3 = (Cb * U + 2 * U * (C1 + C2)) / Ct - U) :
    (Y2 + Y3) / (2 * (U - Y1 - Y2 - Y3)) = C1 / Cb := by
  subst eY3 eY2 eY1 eCt
  grind

/-- The squared partial derivatives of the computed ratio C1/Cb with respect to the three measured deviations add up to (ks² + 2(ks + 1/2)²)/(U − a1 − a2 − a3)². -/
theorem sum_sq_slopes_of_capacitance_ratio (U a1 a2 a3 ks : ℝ) (hU : 0 < U) (ha1 : 0 < a1) (ha2 : 0 < a2) (ha3 : 0 < a3)
    (hne : 2 * (U - a1 - a2 - a3) ≠ 0) (hne1 : (U - a1 - a2 - a3) ^ 2 ≠ 0)
    (eks : ks = (a2 + a3) / (2 * (U - a1 - a2 - a3))) :
    (deriv (fun a1 ↦ (a2 + a3) / (2 * (U - a1 - a2 - a3))) a1) ^ 2 + (deriv (fun a2 ↦ (a2 + a3) / (2 * (U - a1 - a2 - a3))) a2) ^ 2 + (deriv (fun a3 ↦ (a2 + a3) / (2 * (U - a1 - a2 - a3))) a3) ^ 2 = (ks ^ 2 + 2 * (ks + 1 / 2) ^ 2) / (U - a1 - a2 - a3) ^ 2 := by
  subst eks
  have hder1 : HasDerivAt (fun a1 ↦ (a2 + a3) / (2 * (U - a1 - a2 - a3))) _ a1 :=
    (hasDerivAt_const _ (a2 + a3)).fun_div (((((hasDerivAt_id' _).const_sub U).sub_const a2).sub_const a3).const_mul 2) hne
  have hder2 : HasDerivAt (fun a2 ↦ (a2 + a3) / (2 * (U - a1 - a2 - a3))) _ a2 :=
    ((hasDerivAt_id' _).add_const a3).fun_div ((((hasDerivAt_id' _).const_sub (U - a1)).sub_const a3).const_mul 2) hne
  have hder3 : HasDerivAt (fun a3 ↦ (a2 + a3) / (2 * (U - a1 - a2 - a3))) _ a3 :=
    ((hasDerivAt_id' _).const_add a2).fun_div (((hasDerivAt_id' _).const_sub (U - a1 - a2)).const_mul 2) hne
  rw [hder1.deriv, hder2.deriv, hder3.deriv]
  grind

/-- The difference of the capacitances of cells 1 and 2, divided by their sum, equals (Y2 − Y1)/(Y1 + Y2 + 2 Y3). -/
theorem relative_cell_difference_from_deviations (C1 C2 C3 Cb U Ct Y1 Y2 Y3 : ℝ) (hC1 : 0 < C1) (hC2 : 0 < C2) (hC3 : 0 < C3)
    (hCb : 0 < Cb) (hU : 0 < U) (hne : Y1 + Y2 + 2 * Y3 ≠ 0) (eCt : Ct = Cb + C1 + C2 + C3)
    (eY1 : Y1 = (Cb * U + 2 * U * (C2 + C3)) / Ct - U)
    (eY2 : Y2 = (Cb * U + 2 * U * (C1 + C3)) / Ct - U)
    (eY3 : Y3 = (Cb * U + 2 * U * (C1 + C2)) / Ct - U) :
    (Y2 - Y1) / (Y1 + Y2 + 2 * Y3) = (C1 - C2) / (C1 + C2) := by
  subst eY3 eY2 eY1 eCt
  grind

/-- The squared partial derivatives of the computed ratio (C1 − C2)/(C1 + C2) with respect to the three measured deviations add up to (2 + 6 ds²)/(a1 + a2 + 2 a3)². -/
theorem sum_sq_slopes_of_relative_cell_difference (a1 a2 a3 ds : ℝ) (ha1 : 0 < a1) (ha2 : 0 < a2) (ha3 : 0 < a3)
    (eds : ds = (a2 - a1) / (a1 + a2 + 2 * a3)) :
    (deriv (fun a1 ↦ (a2 - a1) / (a1 + a2 + 2 * a3)) a1) ^ 2 + (deriv (fun a2 ↦ (a2 - a1) / (a1 + a2 + 2 * a3)) a2) ^ 2 + (deriv (fun a3 ↦ (a2 - a1) / (a1 + a2 + 2 * a3)) a3) ^ 2 = (2 + 6 * ds ^ 2) / (a1 + a2 + 2 * a3) ^ 2 := by
  subst eds
  have hder1 : HasDerivAt (fun a1 ↦ (a2 - a1) / (a1 + a2 + 2 * a3)) _ a1 :=
    ((hasDerivAt_id' _).const_sub a2).fun_div (((hasDerivAt_id' _).add_const a2).add_const (2 * a3)) (by positivity)
  have hder2 : HasDerivAt (fun a2 ↦ (a2 - a1) / (a1 + a2 + 2 * a3)) _ a2 :=
    ((hasDerivAt_id' _).sub_const a1).fun_div (((hasDerivAt_id' _).const_add a1).add_const (2 * a3)) (by positivity)
  have hder3 : HasDerivAt (fun a3 ↦ (a2 - a1) / (a1 + a2 + 2 * a3)) _ a3 :=
    (hasDerivAt_const _ (a2 - a1)).fun_div (((hasDerivAt_id' _).const_mul 2).const_add (a1 + a2)) (by positivity)
  rw [hder1.deriv, hder2.deriv, hder3.deriv]
  field_simp
  ring

/-- If (Nr + 1)/2 majority cells have 1 − x times the nominal capacitance and (Nr − 1)/2 minority cells have 1 + x times it, the majority's total capacitance minus the minority's is 1 − Nr x times the nominal value. -/
theorem bare_majority_capacitance_margin (Nr x : ℝ) (hNr : 0 < Nr) (hx : 0 < x) :
    (Nr + 1) / 2 * (1 - x) - (Nr - 1) / 2 * (1 + x) = 1 - Nr * x := by
  ring

end CapacitanceRatiosAndMajorityMarginFrom
